import Mathlib

/-!
# Capillary Water Between Wafers: Vapour in a Tall Column and Sensitivity to Humidity

Water fills a narrow gap between two hydrophilic wafers up to a limiting width d = 2γv cos θ/(kT ln(1/r)). Here r is the relative humidity, between 0 and 1, γ the surface tension, v the volume per water molecule, θ the contact angle, k Boltzmann's constant and T the absolute temperature. With T, γ, v and θ fixed, 1/log(1/r) is d divided by the constant length 2γv cos θ/(kT).

The rule can be derived from a tall isothermal column of still, ideal vapour above a flat water surface. There z is the height above that surface and a = mg/(kT), with m the mass of a water molecule and g the gravitational field. The partial pressure of the vapour at z, divided by its value at the surface, is exp(−a z).
-/

open Real

namespace CapillaryWaterBetweenWafersVapourIn

/-- The vapour pressure ratio exp(−a z) has the derivative −a times itself with respect to height. -/
theorem vapour_pressure_ratio_satisfies_barometric_equation (z a : ℝ) (hz : 0 < z) (ha : 0 < a) :
    deriv (fun z ↦ exp ((-a) * z)) z = (-a) * exp ((-a) * z) := by
  have hder : HasDerivAt (fun z ↦ exp ((-a) * z)) _ z :=
    ((hasDerivAt_id' _).const_mul (-a)).exp
  rw [hder.deriv]
  ring

/-- The derivative of the limiting gap width with respect to relative humidity, divided by the width itself, is 1/(r ln(1/r)). -/
theorem relative_sensitivity_of_limiting_width_to_humidity (r : ℝ) (hr : 0 < r) (hne : log (1 / r) ≠ 0) (hne1 : r * log (1 / r) ≠ 0) :
    deriv (fun r ↦ 1 / log (1 / r)) r * log (1 / r) = 1 / (r * log (1 / r)) := by
  have hder : HasDerivAt (fun r ↦ 1 / log (1 / r)) _ r :=
    (hasDerivAt_const _ 1).fun_div (((hasDerivAt_const _ 1).fun_div (hasDerivAt_id' _) (by positivity)).log (by positivity)) hne
  rw [hder.deriv]
  field_simp
  ring

end CapillaryWaterBetweenWafersVapourIn
